import Mathlib

/-!
# Rabi cycle count of a hole qubit under amplitude noise, detuning and depolarisation

A Ge hole qubit is modelled as a driven two-level system in the rotating-wave approximation. W is the mean resonant Rabi angular frequency and w its Gaussian, quasi-static relative fluctuation, with power-independent rms ee. With this noise alone, N₀ = 1/(√2·π·ee) cycles pass before the contrast falls to 1/e.

D denotes, depending on the theorem, a fixed detuning Δ₀, the rms σ of quasi-static Gaussian detuning noise (both angular frequencies), or an isotropic depolarisation rate Γ.

The following approximations for the cycle count N are taken as given. For detuning noise, with s = σ/W, b = √2·σ²/(ee·W²) and s, ee ≪ 1, N ≈ N₀(1+s²/2−b²/8) at small b and N ≈ √(e⁴−1)·N₀/b at large b. For depolarisation, with g = √2·Γ/(ee·W), N ≈ N₀/g at large g.
-/

open Real

namespace RabiCycleCountOfAHole

/-- At fixed detuning D, the derivative of the generalised Rabi frequency √(W²(1+w)² + D²) with respect to the relative drive fluctuation w, at w = 0, is W²/√(W² + D²). -/
theorem detuned_rabi_frequency_slope_in_drive_fluctuation (W D : ℝ) (hW : 0 < W) (hD : 0 < D) :
    deriv (fun w ↦ √(W ^ 2 * (1 + w) ^ 2 + D ^ 2)) 0 = W ^ 2 / √(W ^ 2 + D ^ 2) := by
  have hder : HasDerivAt (fun w ↦ √(W ^ 2 * (1 + w) ^ 2 + D ^ 2)) _ 0 :=
    (((((hasDerivAt_id' _).const_add 1).fun_pow 2).const_mul (W ^ 2)).add_const (D ^ 2)).sqrt (by positivity)
  rw [hder.deriv]
  ring

/-- At s = √2·ee, with b = √2·s²/ee, the two small-b corrections to the cycle count from detuning noise cancel: s²/2 − b²/8 = 0. -/
theorem small_b_detuning_noise_corrections_cancel (ee : ℝ) (hee : 0 < ee) :
    (√2 * ee) ^ 2 / 2 - (√2 * (√2 * ee) ^ 2 / ee) ^ 2 / 8 = 0 := by
  grind

/-- With D the rms detuning noise, the ratio N₀/b equals W²/(2πD²), which does not depend on the amplitude noise ee. -/
theorem count_over_detuning_noise_parameter_independent_of_amplitude_noise (W D ee : ℝ) (hW : 0 < W) (hD : 0 < D) (hee : 0 < ee) :
    1 / (√2 * π * ee) / (√2 * D ^ 2 / (ee * W ^ 2)) = W ^ 2 / (2 * π * D ^ 2) := by
  grind

/-- With D the depolarisation rate, the ratio N₀/g equals W/(2πD), which does not depend on the amplitude noise ee. -/
theorem count_over_depolarisation_parameter_independent_of_amplitude_noise (W D ee : ℝ) (hW : 0 < W) (hD : 0 < D) (hee : 0 < ee) :
    1 / (√2 * π * ee) / (√2 * D / (ee * W)) = W / (2 * π * D) := by
  grind

end RabiCycleCountOfAHole
